import Mathlib

/-!
# Ozonated-water resist stripping: series resistances and temperature dependence

A jet of ozone-saturated water strips a resist film at the same temperature T. Ozone decay in the water is neglected, the surface reaction is first order, and in the steady state ozone reaches the film as fast as it reacts there. C is the ozone concentration in the arriving water, k the constant mass-transfer coefficient and ks the surface rate constant. The strip rate is proportional to the ozone flux to the film.

For the temperature dependence, b = 1/T, E1 = E/R and q1 = q/R, where R is the gas constant, E the activation energy of the surface reaction and q the energy in the solubility law C ∝ exp(q1·b). The surface rate constant is then A·exp(−E1·b), with A its high-temperature limit. The logarithm of the strip rate has the slope q1 − E1/(1 + A·exp(−E1·b)/k) with respect to b.
-/

open Real

namespace OzonatedWaterResistStrippingSeriesResistances

/-- With the ozone concentration k·C/(k + ks) at the film, the mass-transfer flux to the film equals C divided by the sum of the reaction resistance 1/ks and the transport resistance 1/k. -/
theorem ozone_flux_eq_concentration_div_series_resistance (k ks C : ℝ) (hk : 0 < k) (hks : 0 < ks) (hC : 0 < C) :
    k * (C - k * C / (k + ks)) = C / (1 / ks + 1 / k) := by
  field_simp
  ring

/-- The derivative with respect to b = 1/T of the logarithmic strip-rate slope q1 − E1/(1 + x) is −E1²·x/(1 + x)², where x = A·exp(−E1·b)/k is the ratio of the surface rate constant to the mass-transfer coefficient. -/
theorem deriv_log_strip_rate_slope_wrt_inverse_temperature (b E1 q1 A k : ℝ) (hb : 0 < b) (hE1 : 0 < E1) (hq1 : 0 < q1) (hA : 0 < A) (hk : 0 < k) :
    deriv (fun b ↦ q1 - E1 / (1 + A * exp ((-E1) * b) / k)) b = (-E1 ^ 2) * (A * exp ((-E1) * b) / k) / (1 + A * exp ((-E1) * b) / k) ^ 2 := by
  have hder : HasDerivAt (fun b ↦ q1 - E1 / (1 + A * exp ((-E1) * b) / k)) _ b :=
    ((hasDerivAt_const _ E1).fun_div (((((hasDerivAt_id' _).const_mul (-E1)).exp.const_mul A).div_const k).const_add 1) (by positivity)).const_sub q1
  rw [hder.deriv]
  ring

end OzonatedWaterResistStrippingSeriesResistances
